import Mathlib

/-!
# Differential adsorption energy from the average energy

Molecules adsorb without dissociation on the equivalent sites of a metal film, at most one per site. Coverage is the fraction of sites occupied. Energies are per molecule, relative to a gas molecule at rest. The average energy of each species is assumed to be linear in the coverages. The differential energy of a species is the derivative of the layer energy per site with respect to its coverage, with any other coverage held fixed.

For one species, t is the coverage, Ez the adsorption energy at zero coverage and ep the interaction parameter, positive for repulsion; the average energy is Ez + ep·t/2.

For two species, x and y are the coverages of species 1 and 2, and e1 and e2 their adsorption energies on the bare surface. The average energies are e1 + (c11·x + c12·y)/2 and e2 + (c21·x + c22·y)/2, where c11, c12, c21 and c22 are interaction parameters.
-/

open Real

namespace DifferentialAdsorptionEnergyFromTheAverage

/-- For a single species with average energy Ez + ep·t/2, the differential adsorption energy at coverage t is Ez + ep·t. -/
theorem differential_energy_of_single_species (t Ez ep : ℝ) (ht : 0 < t) :
    deriv (fun t ↦ t * (Ez + ep * t / 2)) t = Ez + ep * t := by
  have hder : HasDerivAt (fun t ↦ t * (Ez + ep * t / 2)) _ t :=
    (hasDerivAt_id' _).fun_mul ((((hasDerivAt_id' _).const_mul ep).div_const 2).const_add Ez)
  rw [hder.deriv]
  ring

/-- In a layer of two species, the differential adsorption energy of species 1 is e1 + c11·x + (c12 + c21)·y/2. The two cross parameters enter through their mean. -/
theorem differential_energy_of_species_one_in_mixed_layer (x y e1 e2 c11 c12 c21 c22 : ℝ) (hx : 0 < x) (hy : 0 < y) :
    deriv (fun x ↦ x * (e1 + (c11 * x + c12 * y) / 2) + y * (e2 + (c21 * x + c22 * y) / 2)) x = e1 + c11 * x + (c12 + c21) * y / 2 := by
  have hder : HasDerivAt (fun x ↦ x * (e1 + (c11 * x + c12 * y) / 2) + y * (e2 + (c21 * x + c22 * y) / 2)) _ x :=
    ((hasDerivAt_id' _).fun_mul (((((hasDerivAt_id' _).const_mul c11).add_const (c12 * y)).div_const 2).const_add e1)).fun_add ((((((hasDerivAt_id' _).const_mul c21).add_const (c22 * y)).div_const 2).const_add e2).const_mul y)
  rw [hder.deriv]
  ring

end DifferentialAdsorptionEnergyFromTheAverage
